import Mathlib

/-!
# Thermal heating and decoherence of a damped mechanical mode

A harmonic mechanical mode couples weakly and linearly to an initially uncorrelated thermal bath with short memory; the rotating-wave approximation applies. Here t is time, g the energy decay rate γ, and nb the equilibrium phonon number n̄. Level n jumps upward at rate g·nb·(n+1) and downward at rate g·(nb+1)·n. Starting from the ground state, the mean phonon number is mt = nb·(1−exp(−g·t)).

For the initial superposition (|0⟩+|1⟩)/√2, the rotating-frame density matrix elements are written ⟨n|ρ|n+1⟩ = √(n+1)·At·zrⁿ, with zr = mt/(1+mt) and At = exp(−g·t/2)/[2(1+mt)²]. Thus At is the coherence ⟨0|ρ|1⟩, the contrast is 2·At, and the mean amplitude ⟨a†⟩ sums to At/(1−zr)². The jump rates, this sum, and the equations for zr and At that follow from the Lindblad equation are taken as given.
-/

open Real

namespace ThermalHeatingAndDecoherenceOfA

/-- The mean phonon number m(t) = n̄(1 − exp(−γt)) satisfies dm/dt = γn̄(m + 1) − γ(n̄ + 1)m, the mean upward jump rate minus the mean downward one. -/
theorem mean_phonon_number_satisfies_rate_equation (t g nb mt : ℝ) (ht : 0 < t) (hg : 0 < g) (hnb : 0 < nb)
    (emt : mt = nb * (1 - exp ((-g) * t))) :
    deriv (fun t ↦ nb * (1 - exp ((-g) * t))) t = g * nb * (mt + 1) - g * (nb + 1) * mt := by
  subst emt
  have hder : HasDerivAt (fun t ↦ nb * (1 - exp ((-g) * t))) _ t :=
    (((hasDerivAt_id' _).const_mul (-g)).exp.const_sub 1).const_mul nb
  rw [hder.deriv]
  ring

/-- The mean phonon number m(t) = n̄(1 − exp(−γt)) rises at t = 0 with slope γn̄. -/
theorem initial_heating_rate_from_ground_state (g nb : ℝ) (hg : 0 < g) (hnb : 0 < nb) :
    deriv (fun t ↦ nb * (1 - exp ((-g) * t))) 0 = g * nb := by
  have hder : HasDerivAt (fun t ↦ nb * (1 - exp ((-g) * t))) _ 0 :=
    (((hasDerivAt_id' _).const_mul (-g)).exp.const_sub 1).const_mul nb
  rw [hder.deriv]
  simp
  ring

/-- The factor z = m/(1 + m), with m(t) = n̄(1 − exp(−γt)), satisfies dz/dt = γ(1 − z)[n̄ − (n̄ + 1)z]. -/
theorem geometric_factor_satisfies_evolution_equation (t g nb mt zr : ℝ) (ht : 0 < t) (hg : 0 < g) (hnb : 0 < nb) (hne : 1 + mt ≠ 0)
    (hne1 : 1 + nb * (1 - exp ((-g) * t)) ≠ 0) (emt : mt = nb * (1 - exp ((-g) * t)))
    (ezr : zr = mt / (1 + mt)) :
    deriv (fun t ↦ nb * (1 - exp ((-g) * t)) / (1 + nb * (1 - exp ((-g) * t)))) t = g * (1 - zr) * (nb - (nb + 1) * zr) := by
  subst ezr emt
  have hder : HasDerivAt (fun t ↦ nb * (1 - exp ((-g) * t)) / (1 + nb * (1 - exp ((-g) * t)))) _ t :=
    ((((hasDerivAt_id' _).const_mul (-g)).exp.const_sub 1).const_mul nb).fun_div (((((hasDerivAt_id' _).const_mul (-g)).exp.const_sub 1).const_mul nb).const_add 1) hne1
  rw [hder.deriv]
  grind

/-- The coherence A = exp(−γt/2)/[2(1 + m)²] satisfies (1/A) dA/dt = −γ/2 − 2γ[n̄ − (n̄ + 1)z], where m(t) = n̄(1 − exp(−γt)) and z = m/(1 + m). -/
theorem coherence_satisfies_evolution_equation (t g nb mt At zr : ℝ) (ht : 0 < t) (hg : 0 < g) (hnb : 0 < nb)
    (hne : 2 * (1 + mt) ^ 2 ≠ 0) (hne1 : 1 + mt ≠ 0) (hne2 : At ≠ 0)
    (hne3 : 2 * (1 + nb * (1 - exp ((-g) * t))) ^ 2 ≠ 0)
    (emt : mt = nb * (1 - exp ((-g) * t)))
    (eAt : At = exp ((-g) * t / 2) / (2 * (1 + mt) ^ 2)) (ezr : zr = mt / (1 + mt)) :
    deriv (fun t ↦ exp ((-g) * t / 2) / (2 * (1 + nb * (1 - exp ((-g) * t))) ^ 2)) t / At = (-g) / 2 - 2 * g * (nb - (nb + 1) * zr) := by
  subst ezr eAt emt
  have hder : HasDerivAt (fun t ↦ exp ((-g) * t / 2) / (2 * (1 + nb * (1 - exp ((-g) * t))) ^ 2)) _ t :=
    (((hasDerivAt_id' _).const_mul (-g)).div_const 2).exp.fun_div (((((((hasDerivAt_id' _).const_mul (-g)).exp.const_sub 1).const_mul nb).const_add 1).fun_pow 2).const_mul 2) hne3
  rw [hder.deriv]
  grind

/-- With A = exp(−γt/2)/[2(1 + m)²] and z = m/(1 + m), the expression A/(1 − z)² for the mean amplitude equals exp(−γt/2)/2, independent of n̄. -/
theorem mean_amplitude_decays_at_half_energy_decay_rate (t g nb mt At zr : ℝ) (ht : 0 < t) (hg : 0 < g) (hnb : 0 < nb)
    (hne : 2 * (1 + mt) ^ 2 ≠ 0) (hne1 : 1 + mt ≠ 0) (hne2 : (1 - zr) ^ 2 ≠ 0)
    (emt : mt = nb * (1 - exp ((-g) * t)))
    (eAt : At = exp ((-g) * t / 2) / (2 * (1 + mt) ^ 2)) (ezr : zr = mt / (1 + mt)) :
    At / (1 - zr) ^ 2 = exp ((-g) * t / 2) / 2 := by
  subst ezr eAt emt
  grind

/-- The contrast C(t) = exp(−γt/2)/[1 + m(t)]², with m(t) = n̄(1 − exp(−γt)), has slope −(2γn̄ + γ/2) at t = 0. -/
theorem initial_decay_rate_of_contrast (g nb : ℝ) (hg : 0 < g) (hnb : 0 < nb)
    (hne : 2 * (1 + nb * (1 - exp ((-g) * 0))) ^ 2 ≠ 0) :
    deriv (fun t ↦ 2 * (exp ((-g) * t / 2) / (2 * (1 + nb * (1 - exp ((-g) * t))) ^ 2))) 0 = -(2 * g * nb + g / 2) := by
  have hder : HasDerivAt (fun t ↦ 2 * (exp ((-g) * t / 2) / (2 * (1 + nb * (1 - exp ((-g) * t))) ^ 2))) _ 0 :=
    ((((hasDerivAt_id' _).const_mul (-g)).div_const 2).exp.fun_div (((((((hasDerivAt_id' _).const_mul (-g)).exp.const_sub 1).const_mul nb).const_add 1).fun_pow 2).const_mul 2) (by positivity)).const_mul 2
  rw [hder.deriv]
  simp
  ring

/-- The upward rate γn̄(n + 1) and the downward rate γ(n̄ + 1)n out of level n add up to (2n + 1)γn̄ + nγ. -/
theorem total_jump_rate_out_of_level (g nb n : ℝ) (hg : 0 < g) (hnb : 0 < nb) :
    g * nb * (n + 1) + g * (nb + 1) * n = (2 * n + 1) * g * nb + n * g := by
  ring

end ThermalHeatingAndDecoherenceOfA
